import Mathlib

/-!
# Best focus from a quadratic Bossung fit: vertex error and grid identities

In an EUV focus scan, linewidth is measured at n equally spaced foci, end points included, with independent errors of equal variance. Focus z is measured from the scan centre. The true response is w(z) = c + B(z − x0)², where x0 is best focus, c the linewidth there and B the coefficient of z² (half the second derivative). A parabola A₀ + A₁z + A₂z² is fitted by least squares, and its vertex −A₁/(2A₂) estimates best focus.

The errors of the fitted coefficients are d1 and d2: A₁ = −2B·x0 + d1 and A₂ = B + d2. The variable t is a dimensionless factor scaling both errors. The theorems take B, x0, d1 and d2 positive and treat n as a positive real number. With foci in units of their spacing, the sums Σz² = n(n² − 1)/12 and Σz⁴ = n(n² − 1)(3n² − 7)/240 are taken as given.
-/

open Real

namespace BestFocusFromAQuadraticBossung

/-- The fitted vertex differs from the true best focus by exactly −(d1 + 2·x0·d2)/(2B(1 + d2/B)). -/
theorem vertex_error_from_coefficient_errors (B x0 d1 d2 : ℝ) (hB : 0 < B) (hx0 : 0 < x0) (hd1 : 0 < d1) (hd2 : 0 < d2) :
    (2 * B * x0 - d1) / (2 * (B + d2)) - x0 = (-(d1 + 2 * x0 * d2)) / (2 * B * (1 + d2 / B)) := by
  field_simp
  ring

/-- When both coefficient errors are scaled by t, the derivative of the fitted vertex with respect to t at t = 0 is −d1/(2B) − x0·d2/B. This is the first-order error of best focus. -/
theorem vertex_error_to_first_order (B x0 d1 d2 : ℝ) (hB : 0 < B) (hx0 : 0 < x0) (hd1 : 0 < d1) (hd2 : 0 < d2)
    (hne : 2 * (B + 0 * d2) ≠ 0) :
    deriv (fun t ↦ (2 * B * x0 - t * d1) / (2 * (B + t * d2))) 0 = (-d1) / (2 * B) - x0 * d2 / B := by
  have hder : HasDerivAt (fun t ↦ (2 * B * x0 - t * d1) / (2 * (B + t * d2))) _ 0 :=
    (((hasDerivAt_id' _).mul_const d1).const_sub (2 * B * x0)).fun_div ((((hasDerivAt_id' _).mul_const d2).const_add B).const_mul 2) (by positivity)
  rw [hder.deriv]
  field_simp
  ring

/-- The closed form of Σz⁴ minus that of (Σz²)²/n, with foci in units of their spacing, equals n(n² − 1)(n² − 4)/180. -/
theorem centred_square_sum_closed_form (n : ℝ) (hn : 0 < n) :
    n * (n ^ 2 - 1) * (3 * n ^ 2 - 7) / 240 - n * (n ^ 2 - 1) ^ 2 / 144 = n * (n ^ 2 - 1) * (n ^ 2 - 4) / 180 := by
  ring

/-- In the factor (n − 1)³/((n + 1)(n² − 4)), which corrects the dense-spacing variance of A₂ for a grid of n foci, the denominator minus the numerator equals 4n² − 7n − 3. -/
theorem curvature_grid_factor_denominator_minus_numerator (n : ℝ) (hn : 0 < n) :
    (n + 1) * (n ^ 2 - 4) - (n - 1) ^ 3 = 4 * n ^ 2 - 7 * n - 3 := by
  ring

end BestFocusFromAQuadraticBossung
